import Mathlib

/-!
# Excitation energies and level spacings of a Bose–Hubbard site in the atomic limit

Bosons on a lattice without hopping occupy decoupled sites. A site holding n bosons has energy Eₙ = U·n(n − 1)/2 − μ·n, where U > 0 is the on-site repulsion and μ the chemical potential. The energy is assumed to be lowest at a filling n₀ ≥ 1, with a positive particle gap Δₚ = E(n₀ + 1) − E(n₀) = U·n₀ − μ. The chemical potential is therefore μ = U·n₀ − Δₚ, and it appears in this form in the theorems.

Us is the repulsion U, Ds is the particle gap Δₚ, ns is the filling n₀, and ms is an occupation m of the site. Thus Us * ns - Ds is μ. All four variables are taken as positive real numbers, and both theorems are algebraic identities.
-/

open Real

namespace ExcitationEnergiesAndLevelSpacingsOf

/-- With μ = U·n₀ − Δₚ, the energy of a site with occupation m > 0, measured from its energy at filling n₀, is E(m) − E(n₀) = (m − n₀)·Δₚ + U·(m − n₀)(m − n₀ − 1)/2. -/
theorem excitation_energy_in_terms_of_particle_gap (Us Ds ns ms : ℝ) (hUs : 0 < Us) (hDs : 0 < Ds) (hns : 0 < ns) (hms : 0 < ms) :
    Us * ms * (ms - 1) / 2 - (Us * ns - Ds) * ms - (Us * ns * (ns - 1) / 2 - (Us * ns - Ds) * ns) = (ms - ns) * Ds + Us * (ms - ns) * (ms - ns - 1) / 2 := by
  ring

/-- With μ = U·n₀ − Δₚ, adding one boson to a site with occupation m > 0 changes its energy by E(m + 1) − E(m) = Δₚ + U·(m − n₀). -/
theorem level_spacing_in_terms_of_particle_gap (Us Ds ns ms : ℝ) (hUs : 0 < Us) (hDs : 0 < Ds) (hns : 0 < ns) (hms : 0 < ms) :
    Us * (ms + 1) * ms / 2 - (Us * ns - Ds) * (ms + 1) - (Us * ms * (ms - 1) / 2 - (Us * ns - Ds) * ms) = Ds + Us * (ms - ns) := by
  ring

end ExcitationEnergiesAndLevelSpacingsOf
